import Mathlib

/-!
# Surface potential of a MOS capacitor: the dropped exponential terms and the slope factor

A MOS capacitor has a uniformly doped p-type body (fully ionised acceptor density N_A, permittivity ε_s) with Boltzmann carriers, an ideal gate and oxide capacitance C_ox per area. In units of the thermal voltage φ_t, u is the surface potential, g the gate voltage above flat band, and b twice the Fermi potential plus the channel potential.

Poisson's equation and Gauss's law give (g−u)² = a²H, with H = u−1+exp(−u)+exp(−b)(exp(u)−1−u) and dimensionless body factor a = √(2qε_sN_A/φ_t)/C_ox, where q is the elementary charge. In depletion and weak inversion H ≈ u−1, so u = 1+s² with s = √(g−1+a²/4)−a/2.

In the first theorem, z is u and y is b. In the second, y is g−1, k is a, and derivatives are with respect to y.
-/

open Real

namespace SurfacePotentialOfAMosCapacitor

/-- For positive u and b, the function H exceeds its simplified form u − 1 + exp(u − b) by the signed amount exp(−u) − exp(−b)(1 + u). -/
theorem field_function_minus_simplified_form (y z : ℝ) (hy : 0 < y) (hz : 0 < z) :
    z - 1 + exp (-z) + exp (-y) * (exp z - 1 - z) - (z - 1 + exp (z - y)) = exp (-z) - exp (-y) * (1 + z) := by
  simp only [Real.exp_add, Real.exp_sub, Real.exp_neg]
  field_simp
  ring

/-- For the depletion solution u = 1 + s² with g > 1 and a > 0, the slope factor, the reciprocal of du/dg = d(s²)/dy, equals 1 + a/(2s). Both s and this derivative are assumed nonzero. -/
theorem slope_factor_of_depletion_solution (y k : ℝ) (hy : 0 < y) (hk : 0 < k)
    (hne : deriv (fun y ↦ (√(y + k ^ 2 / 4) - k / 2) ^ 2) y ≠ 0)
    (hne1 : 2 * (√(y + k ^ 2 / 4) - k / 2) ≠ 0) :
    1 / deriv (fun y ↦ (√(y + k ^ 2 / 4) - k / 2) ^ 2) y = 1 + k / (2 * (√(y + k ^ 2 / 4) - k / 2)) := by
  have hder : HasDerivAt (fun y ↦ (√(y + k ^ 2 / 4) - k / 2) ^ 2) _ y :=
    ((((hasDerivAt_id' _).add_const (k ^ 2 / 4)).sqrt (by positivity)).sub_const (k / 2)).fun_pow 2
  rw [hder.deriv]
  grind

end SurfacePotentialOfAMosCapacitor
